import Mathlib

/-!
# Resonance fluorescence of a driven two-level emitter: line weights and the Bloch determinant

A two-level emitter, driven with Rabi frequency Om and detuning Dl (drive minus transition frequency), decays at rate G into a flat Markovian vacuum bath (rotating-wave approximation, steady state).

For √(Om²+Dl²) ≫ G, the dressed states have mixing angle th, with sn = sin th, cs = cos th, qq = sn⁴+cs⁴, populations p1 (upper) and p2 (lower), and transition rates G·cs⁴ (1→2) and G·sn⁴ (2→1). The weights wel, win and wsb are the photon fluxes, divided by G, of the elastic line, the inelastic central line and each sideband.

For any G, the Bloch equations give Num/Pp as the Laplace transform, with variable p, of the rotating-frame fluctuation correlation ⟨δσ†(0)δσ(τ)⟩, σ being the lowering operator. Pp is the determinant of the transformed equations, nn = Om²/(4·Kd) the excited population, and Kd = Dl²+Om²/2+G²/4. These expressions are taken as given.
-/

open Real

namespace ResonanceFluorescenceOfADrivenTwo

/-- The rate of the step 1→2 in units of G, cs⁴, times the upper dressed population p1 equals the sideband weight wsb = sn⁴·cs⁴/qq. -/
theorem upper_sideband_weight (th cs sn qq p1 wsb : ℝ) (hth : 0 < th) (hne : qq ≠ 0) (ecs : cs = cos th)
    (esn : sn = sin th) (eqq : qq = sn ^ 4 + cs ^ 4) (ep1 : p1 = sn ^ 4 / qq)
    (ewsb : wsb = sn ^ 4 * cs ^ 4 / qq) :
    cs ^ 4 * p1 = wsb := by
  subst ewsb ep1 eqq esn ecs
  ring

/-- The rate of the step 2→1 in units of G, sn⁴, times the lower dressed population p2 equals the same sideband weight wsb = sn⁴·cs⁴/qq. -/
theorem lower_sideband_weight (th cs sn qq p2 wsb : ℝ) (hth : 0 < th) (hne : qq ≠ 0) (ecs : cs = cos th)
    (esn : sn = sin th) (eqq : qq = sn ^ 4 + cs ^ 4) (ep2 : p2 = cs ^ 4 / qq)
    (ewsb : wsb = sn ^ 4 * cs ^ 4 / qq) :
    sn ^ 4 * p2 = wsb := by
  subst ewsb ep2 eqq esn ecs
  ring

/-- The elastic weight sn²·cs²·(p1 − p2)² and the inelastic central weight sn²·cs²·4·p1·p2, both in units of G, add up to sn²·cs². -/
theorem central_weights_sum (th cs sn qq p1 p2 wel win : ℝ) (hth : 0 < th) (hne : qq ≠ 0) (ecs : cs = cos th)
    (esn : sn = sin th) (eqq : qq = sn ^ 4 + cs ^ 4) (ep1 : p1 = sn ^ 4 / qq)
    (ep2 : p2 = cs ^ 4 / qq) (ewel : wel = sn ^ 2 * cs ^ 2 * (p1 - p2) ^ 2)
    (ewin : win = sn ^ 2 * cs ^ 2 * 4 * p1 * p2) :
    wel + win = sn ^ 2 * cs ^ 2 := by
  subst ewin ewel ep2 ep1 eqq esn ecs
  field_simp
  ring

/-- At decay rate G = 0, the determinant of the Laplace-transformed Bloch equations equals p·(p² + Om² + Dl²). -/
theorem bloch_determinant_at_zero_damping (Om Dl p : ℝ) (hOm : 0 < Om) :
    (p + 0) * ((p + 0 / 2) ^ 2 + Dl ^ 2) + Om ^ 2 * (p + 0 / 2) = p * (p ^ 2 + Om ^ 2 + Dl ^ 2) := by
  ring

/-- The derivative of the Bloch determinant with respect to the decay rate G, at fixed p, Om and Dl, equals 2p² + Dl² + Om²/2 at G = 0. -/
theorem bloch_determinant_derivative_in_decay_rate_at_zero (Om Dl p : ℝ) (hOm : 0 < Om) :
    deriv (fun G ↦ (p + G) * ((p + G / 2) ^ 2 + Dl ^ 2) + Om ^ 2 * (p + G / 2)) 0 = 2 * p ^ 2 + Dl ^ 2 + Om ^ 2 / 2 := by
  have hder : HasDerivAt (fun G ↦ (p + G) * ((p + G / 2) ^ 2 + Dl ^ 2) + Om ^ 2 * (p + G / 2)) _ 0 :=
    (((hasDerivAt_id' _).const_add p).fun_mul (((((hasDerivAt_id' _).div_const 2).const_add p).fun_pow 2).add_const (Dl ^ 2))).fun_add ((((hasDerivAt_id' _).div_const 2).const_add p).const_mul (Om ^ 2))
  rw [hder.deriv]
  ring

/-- Reversing the signs of both the Laplace variable p and the decay rate G reverses the sign of the Bloch determinant Pp. -/
theorem bloch_determinant_odd_under_joint_sign_reversal (G Om Dl p Pp : ℝ) (hG : 0 < G) (hOm : 0 < Om)
    (ePp : Pp = (p + G) * ((p + G / 2) ^ 2 + Dl ^ 2) + Om ^ 2 * (p + G / 2)) :
    ((-p) + (-G)) * (((-p) + (-G) / 2) ^ 2 + Dl ^ 2) + Om ^ 2 * ((-p) + (-G) / 2) = -Pp := by
  subst ePp
  ring

/-- The numerator Num = 2·nn²·((p + G)² + Om²/2) of the transformed fluctuation correlation is unchanged when the signs of both p and G are reversed, including the G within the excited population nn. -/
theorem correlation_numerator_even_under_joint_sign_reversal (G Om Dl p Kd nn Num : ℝ) (hG : 0 < G) (hOm : 0 < Om) (hne : 4 * Kd ≠ 0)
    (hne1 : 4 * (Dl ^ 2 + Om ^ 2 / 2 + (-G) ^ 2 / 4) ≠ 0)
    (eKd : Kd = Dl ^ 2 + Om ^ 2 / 2 + G ^ 2 / 4) (enn : nn = Om ^ 2 / (4 * Kd))
    (eNum : Num = 2 * nn ^ 2 * ((p + G) ^ 2 + Om ^ 2 / 2)) :
    2 * (Om ^ 2 / (4 * (Dl ^ 2 + Om ^ 2 / 2 + (-G) ^ 2 / 4))) ^ 2 * (((-p) + (-G)) ^ 2 + Om ^ 2 / 2) = Num := by
  subst eNum enn eKd
  ring

end ResonanceFluorescenceOfADrivenTwo
